import Mathlib

/-!
# Carrier loss from a deep acceptor in n-type silicon

Uniform, neutral n-type silicon in equilibrium at temperature T contains fully ionised donors of density xd and non-interacting deep acceptors of density xt and level E_t. Each acceptor is neutral (degeneracy ga) or singly negative (degeneracy gb). Conduction electrons are non-degenerate; holes are neglected.

With Fermi level E_F, conduction-band edge E_c and Boltzmann constant k, set w = (E_F − E_t)/kT, u = (E_c − E_F)/kT and v = (E_c − E_t)/kT. One acceptor has grand partition function ga + gb·exp(w). The electron density is x = N_c·exp(−u), where N_c is the effective density of states, and xm = (ga/gb)·N_c·exp(−v).

Neutrality requires the charge imbalance x + xt·x/(x + xm) − xd (electrons plus charged acceptors minus donors) to vanish. The equilibrium electron density nf is the positive root of x² + (xt + xm − xd)·x − xd·xm.
-/

open Real

namespace CarrierLossFromADeepAcceptor

/-- The derivative with respect to w of the logarithm of an acceptor's grand partition function equals 1/(1 + (ga/gb)·exp(−w)), the probability of the negative state. -/
theorem acceptor_occupancy_from_partition_function (ga gb w : ℝ) (hga : 0 < ga) (hgb : 0 < gb) :
    deriv (fun w ↦ log (ga + gb * exp w)) w = 1 / (1 + ga / gb * exp (-w)) := by
  have hder : HasDerivAt (fun w ↦ log (ga + gb * exp w)) _ w :=
    (((hasDerivAt_id' _).exp.const_mul gb).const_add ga).log (by positivity)
  rw [hder.deriv]
  simp only [Real.exp_add, Real.exp_sub, Real.exp_neg]
  field_simp
  ring

/-- For positive u and v, the probability of the negative state, 1/(1 + (ga/gb)·exp(u − v)), equals exp(−u)/(exp(−u) + (ga/gb)·exp(−v)). This is x/(x + xm) with both densities in units of N_c. -/
theorem acceptor_occupancy_in_terms_of_electron_density (ga gb u v : ℝ) (hga : 0 < ga) (hgb : 0 < gb) (hu : 0 < u) (hv : 0 < v) :
    1 / (1 + ga / gb * exp (u - v)) = exp (-u) / (exp (-u) + ga / gb * exp (-v)) := by
  simp only [Real.exp_add, Real.exp_sub, Real.exp_neg]
  field_simp

/-- The charge imbalance multiplied by x + xm equals the quadratic x² + (xt + xm − xd)·x − xd·xm in the electron density x. -/
theorem charge_imbalance_cleared_to_quadratic (x xd xt xm : ℝ) (hx : 0 < x) (hxd : 0 < xd) (hxt : 0 < xt) (hxm : 0 < xm) :
    (x + xt * x / (x + xm) - xd) * (x + xm) = x ^ 2 + (xt + xm - xd) * x - xd * xm := by
  field_simp
  ring

/-- At fixed xd and xm, the derivative of the equilibrium electron density nf with respect to the acceptor density xt is −nf/(2·nf + xt + xm − xd), the denominator being assumed nonzero. -/
theorem electron_density_deriv_acceptor_density (xd xt xm nf : ℝ) (hxd : 0 < xd) (hxt : 0 < xt) (hxm : 0 < xm)
    (hne : 2 * nf + xt + xm - xd ≠ 0)
    (enf : nf = ((-(xt + xm - xd)) + √((xt + xm - xd) ^ 2 + 4 * xd * xm)) / 2) :
    deriv (fun xt ↦ ((-(xt + xm - xd)) + √((xt + xm - xd) ^ 2 + 4 * xd * xm)) / 2) xt = (-nf) / (2 * nf + xt + xm - xd) := by
  subst enf
  have hder : HasDerivAt (fun xt ↦ ((-(xt + xm - xd)) + √((xt + xm - xd) ^ 2 + 4 * xd * xm)) / 2) _ xt :=
    ((((hasDerivAt_id' _).add_const xm).sub_const xd).fun_neg.fun_add ((((((hasDerivAt_id' _).add_const xm).sub_const xd).fun_pow 2).add_const (4 * xd * xm)).sqrt (by positivity))).div_const 2
  rw [hder.deriv]
  grind

/-- At fixed donor and acceptor densities, the derivative of the equilibrium electron density nf with respect to xm is (xd − nf)/(2·nf + xt + xm − xd), the denominator being assumed nonzero. -/
theorem electron_density_deriv_xm (xd xt xm nf : ℝ) (hxd : 0 < xd) (hxt : 0 < xt) (hxm : 0 < xm)
    (hne : 2 * nf + xt + xm - xd ≠ 0)
    (enf : nf = ((-(xt + xm - xd)) + √((xt + xm - xd) ^ 2 + 4 * xd * xm)) / 2) :
    deriv (fun xm ↦ ((-(xt + xm - xd)) + √((xt + xm - xd) ^ 2 + 4 * xd * xm)) / 2) xm = (xd - nf) / (2 * nf + xt + xm - xd) := by
  subst enf
  have hder : HasDerivAt (fun xm ↦ ((-(xt + xm - xd)) + √((xt + xm - xd) ^ 2 + 4 * xd * xm)) / 2) _ xm :=
    ((((hasDerivAt_id' _).const_add xt).sub_const xd).fun_neg.fun_add ((((((hasDerivAt_id' _).const_add xt).sub_const xd).fun_pow 2).fun_add ((hasDerivAt_id' _).const_mul (4 * xd))).sqrt (by positivity))).div_const 2
  rw [hder.deriv]
  grind

/-- At fixed xd, xt and xm, the derivative of the charge imbalance with respect to the electron density x is 1 + xt·xm/(x + xm)². -/
theorem charge_imbalance_deriv_electron_density (x xd xt xm : ℝ) (hx : 0 < x) (hxd : 0 < xd) (hxt : 0 < xt) (hxm : 0 < xm) :
    deriv (fun x ↦ x + xt * x / (x + xm) - xd) x = 1 + xt * xm / (x + xm) ^ 2 := by
  have hder : HasDerivAt (fun x ↦ x + xt * x / (x + xm) - xd) _ x :=
    ((hasDerivAt_id' _).fun_add (((hasDerivAt_id' _).const_mul xt).fun_div ((hasDerivAt_id' _).add_const xm) (by positivity))).sub_const xd
  rw [hder.deriv]
  ring

end CarrierLossFromADeepAcceptor
